import Mathlib

/-!
# Lithium exchange and hopping rates in insertion particles

Lithium is inserted into electrode particles of equal size, each with a uniform filled fraction x of its sites and a regular-solution chemical potential μ(x). For two particles, la and lb are the slopes dμ/dx at their fillings, both positive. A small exchange of lithium is costed by the second-order term of the free energy, half the slope times the square of the change in x, summed over the particles.

For the hopping kinetics of a single particle, y = 2x − 1 and v = (M − μ₀ + W·y)/(2kT), where M is the imposed chemical potential, μ₀ the value of μ at half filling, W the attraction parameter and kT the thermal energy. An empty site fills at the rate ν·exp(v), and a full site empties at the rate ν·exp(−v).
-/

open Real

namespace LithiumExchangeAndHoppingRatesIn

/-- If two particles with positive slopes la and lb together give up one unit of lithium, in shares inversely proportional to their slopes, the second-order free-energy cost is 1/(2(1/la + 1/lb)). -/
theorem exchange_cost_of_inverse_slope_shares (la lb : ℝ) (hla : 0 < la) (hlb : 0 < lb) :
    la * (lb / (la + lb)) ^ 2 / 2 + lb * (1 - lb / (la + lb)) ^ 2 / 2 = 1 / (2 * (1 / la + 1 / lb)) := by
  field_simp
  ring

/-- For positive y and v, the rate of change of y in units of ν, given by filling minus emptying hops, equals 2 cosh v · (tanh v − y). -/
theorem net_hopping_rate_eq_cosh_mul_tanh_sub (y v : ℝ) (hy : 0 < y) (hv : 0 < v) :
    (1 - y) * exp v - (1 + y) * exp (-v) = 2 * cosh v * (tanh v - y) := by
  simp only [Real.sinh_eq, Real.cosh_eq, Real.tanh_eq_sinh_div_cosh]
  field_simp
  ring

end LithiumExchangeAndHoppingRatesIn
